import Mathlib

/-!
# Strain energy and nucleation barrier of an interface-stabilised film

A thin film on a rigid substrate is in a crystal phase favoured by its contacts with two electrodes. Each phase is linearly elastic and isotropic, with Lamé parameters lam and mu, Young's modulus Y and Poisson ratio pr. The substrate imposes the equal biaxial in-plane strain ex, and the stress along the film normal is zero, so the normal strain is −2·pr·ex/(1 − pr).

The nominal film thickness y is the number of formula units per film area times the stress-free volume per formula unit of the favoured phase. At the critical thickness x, this phase and its competitor have equal energy. Above x, the competitor can nucleate as a cylinder spanning the film, with a fixed side-wall energy per area. The nucleation barrier is then proportional to y²/(y − x).
-/

open Real

namespace StrainEnergyAndNucleationBarrierOf

/-- For equal biaxial strain ex and normal strain −2·pr·ex/(1 − pr), the isotropic elastic energy per volume equals Y·ex²/(1 − pr). -/
theorem biaxial_strain_energy_density (lam mu ex Y pr : ℝ) (hlam : 0 < lam) (hmu : 0 < mu) (hex : 0 < ex) (hne : 1 - pr ≠ 0)
    (eY : Y = mu * (3 * lam + 2 * mu) / (lam + mu)) (epr : pr = lam / (2 * (lam + mu))) :
    lam * (2 * ex + (-2) * pr * ex / (1 - pr)) ^ 2 / 2 + mu * (2 * ex ^ 2 + ((-2) * pr * ex / (1 - pr)) ^ 2) = Y * ex ^ 2 / (1 - pr) := by
  subst epr eY
  grind

/-- The derivative of the barrier's thickness factor y²/(y − x) with respect to the film thickness y, at fixed critical thickness x, is y·(y − 2x)/(y − x)². -/
theorem deriv_barrier_thickness_factor (x y : ℝ) (hx : 0 < x) (hy : 0 < y) (hne : y - x ≠ 0) (hne1 : (y - x) ^ 2 ≠ 0) :
    deriv (fun y ↦ y ^ 2 / (y - x)) y = y * (y - 2 * x) / (y - x) ^ 2 := by
  have hder : HasDerivAt (fun y ↦ y ^ 2 / (y - x)) _ y :=
    ((hasDerivAt_id' _).fun_pow 2).fun_div ((hasDerivAt_id' _).sub_const x) hne
  rw [hder.deriv]
  ring

end StrainEnergyAndNucleationBarrierOf
